import Mathlib

/-!
# Magnetoresistance of balanced electron–hole puddles

A large two-dimensional sheet consists of electron puddles and hole puddles with the same mobility μ and the same zero-field resistivity ρ₀. Transport in each puddle is classical and linear, and the puddle boundaries add no resistance. The statistics of the pattern are unchanged when electrons and holes are exchanged and when the pattern is turned by a quarter turn. In a magnetic field with component B perpendicular to the sheet, the large-scale longitudinal resistivity is then ρ₀√(1 + (μB)²), which is taken as given here. The symbol b is the dimensionless field μB, taken positive, and √(1 + b ^ 2) is the large-scale resistivity divided by ρ₀.
-/

open Real

namespace MagnetoresistanceOfBalancedElectronHolePuddles

/-- The square of b + 1/(2b) exceeds the square of the resistivity ratio, 1 + b², by exactly 1/(4b²). -/
theorem sq_field_add_half_inv (b : ℝ) (hb : 0 < b) :
    (b + 1 / (2 * b)) ^ 2 = 1 + b ^ 2 + 1 / (4 * b ^ 2) := by
  field_simp
  ring

/-- The derivative of the resistivity ratio √(1 + b²) with respect to the dimensionless field b is b/√(1 + b²). -/
theorem deriv_resistivity_ratio (b : ℝ) (hb : 0 < b) :
    deriv (fun b ↦ √(1 + b ^ 2)) b = b / √(1 + b ^ 2) := by
  have hder : HasDerivAt (fun b ↦ √(1 + b ^ 2)) _ b :=
    (((hasDerivAt_id' _).fun_pow 2).const_add 1).sqrt (by positivity)
  rw [hder.deriv]
  ring

end MagnetoresistanceOfBalancedElectronHolePuddles
